import Mathlib

/-!
# Anharmonic corrections to the vibrational levels of Hookean H₂⁺ and H₂

In Hookean H₂⁺ and H₂, springs replace the electron–nucleus attraction. The nuclei (mass M, charge Z, atomic units) have relative Hamiltonian −ε²∇² + x²/2 + 1/x in units of Z²/d, where d is the equilibrium distance, x the distance divided by d, and ε² = 1/(MZ²d).

With y = x − 1, the potential is 3/2 + 3y²/2 − y³ + y⁴ − …. For small ε, the cubic and quartic terms perturb a harmonic oscillator with dimensionless coordinate q, where y² = (2ε/√6)q². The symbol n is the vibrational quantum number, treated as any real number.

Taken as given are the squared matrix elements of q³ from level n to n+3, n−3, n+1 and n−1, namely (n+1)(n+2)(n+3)/8, n(n−1)(n−2)/8, 9(n+1)³/8 and 9n³/8, and the level shifts: −ε²(30n² + 30n + 11)/36 (cubic, second order) and ε²(n² + n + 1/2) (quartic, first order).
-/

open Real

namespace AnharmonicCorrectionsToTheVibrationalLevels

/-- The four squared matrix elements of q³, each divided by its change in vibrational quantum number (+3, −3, +1, −1), add up to (30n² + 30n + 11)/8. -/
theorem cubic_second_order_sum_closed_form (n : ℝ) :
    ((n + 1) * (n + 2) * (n + 3) - n * (n - 1) * (n - 2)) / 24 + 9 * ((n + 1) ^ 3 - n ^ 3) / 8 = (30 * n ^ 2 + 30 * n + 11) / 8 := by
  ring

/-- The coefficients of ε² in the second-order cubic shift, −(30n² + 30n + 11)/36, and in the first-order quartic shift, n² + n + 1/2, add up to n(n+1)/6 + 7/36. -/
theorem sum_of_cubic_and_quartic_shift_coefficients (n : ℝ) :
    (-(30 * n ^ 2 + 30 * n + 11)) / 36 + n ^ 2 + n + 1 / 2 = n * (n + 1) / 6 + 7 / 36 := by
  ring

end AnharmonicCorrectionsToTheVibrationalLevels
